import Mathlib

/-!
# Diffusion modes of excess carriers in a wafer with unequal surfaces

A uniform p-type wafer fills 0 ≤ x ≤ L, where L is its thickness. After weak, laterally uniform illumination ends, excess electrons diffuse with constant coefficient d, without drift or trapping, and recombine with a constant bulk lifetime. The surface recombination velocities are s1 at the front (x = 0) and s2 at the rear (x = L). A decay mode with wavenumber b has the profile X(x) = cos(bx) + s1·sin(bx)/(d·b), which meets the front condition d·X′(0) = s1·X(0). The rear condition, −d·X′(L) = s2·X(L), selects the allowed b. With the dimensionless wavenumber z = b·L and the dimensionless velocities p = s1·L/d and q = s2·L/d, it reads Φ(z) = mπ for an integer m, where Φ(z) = z − arctan(p/z) − arctan(q/z) is the phase function. The theorems take b, L, d, s1, s2, z, p and q positive.
-/

open Real

namespace DiffusionModesOfExcessCarriersIn

/-- For the profile X, the diffusion flux into the rear surface minus the recombination rate there, −d·X′(L) − s2·X(L), equals [(d²b² − s1·s2)·sin(bL) − d·b·(s1 + s2)·cos(bL)]/(d·b). -/
theorem rear_boundary_residual_of_mode_profile (b L d s1 s2 : ℝ) (hb : 0 < b) (hL : 0 < L) (hd : 0 < d) (hs1 : 0 < s1) (hs2 : 0 < s2) :
    (-d) * deriv (fun x ↦ cos (b * x) + s1 * sin (b * x) / (d * b)) L - s2 * (cos (b * L) + s1 * sin (b * L) / (d * b)) = ((d ^ 2 * b ^ 2 - s1 * s2) * sin (b * L) - d * b * (s1 + s2) * cos (b * L)) / (d * b) := by
  have hder : HasDerivAt (fun x ↦ cos (b * x) + s1 * sin (b * x) / (d * b)) _ L :=
    ((hasDerivAt_id' _).const_mul b).cos.fun_add ((((hasDerivAt_id' _).const_mul b).sin.const_mul s1).div_const (d * b))
  rw [hder.deriv]
  field_simp
  ring

/-- The derivative of the phase function Φ with respect to the dimensionless wavenumber z is 1 + p/(z² + p²) + q/(z² + q²). -/
theorem derivative_of_phase_function (z p q : ℝ) (hz : 0 < z) (hp : 0 < p) (hq : 0 < q) :
    deriv (fun z ↦ z - arctan (p / z) - arctan (q / z)) z = 1 + p / (z ^ 2 + p ^ 2) + q / (z ^ 2 + q ^ 2) := by
  have hder : HasDerivAt (fun z ↦ z - arctan (p / z) - arctan (q / z)) _ z :=
    ((hasDerivAt_id' _).fun_sub ((hasDerivAt_const _ p).fun_div (hasDerivAt_id' _) (by positivity)).arctan).fun_sub ((hasDerivAt_const _ q).fun_div (hasDerivAt_id' _) (by positivity)).arctan
  rw [hder.deriv]
  field_simp
  ring

end DiffusionModesOfExcessCarriersIn
